import Mathlib

/-!
# Copper and nickel ions migrating to a growing deposit

Copper and nickel are deposited together from a still, dilute, fully dissociated solution. Transport is steady and one-dimensional, all ions are divalent, and the solution is electroneutral. The anion and an inert cation have zero flux, and copper has zero concentration at the deposit surface.

y is the distance from this surface into the solution, and ell is the length of the diffusion path, at whose end the bulk begins. S and cm are the bulk concentrations of the anion and the inert cation. At y, the concentrations are sv (anion), av (copper), mv (inert cation) and bv (nickel). Nf is the copper flux toward the deposit and Dd the copper diffusivity. g is the slope of the anion concentration in y, half the sum of the flux-to-diffusivity ratios of copper and nickel. Zero anion flux makes the migration term of each cation its concentration times (ds/dy)/s, where s is the anion concentration as a function of y.
-/

open Real

namespace CopperAndNickelIonsMigratingTo

/-- For the copper concentration (Nf/Dd)·((S − g·ell)·y + g·y²/2)/s, with the linear anion concentration s = S − g·(ell − y), the concentration gradient and the migration term add up to Nf/Dd. -/
theorem copper_profile_satisfies_nernst_planck (y g S ell Nf Dd sv av : ℝ) (hy : 0 < y) (hg : 0 < g) (hS : 0 < S) (hell : 0 < ell)
    (hNf : 0 < Nf) (hDd : 0 < Dd) (hne : sv ≠ 0) (hne1 : S - g * (ell - y) ≠ 0)
    (esv : sv = S - g * (ell - y))
    (eav : av = Nf / Dd * ((S - g * ell) * y + g * y ^ 2 / 2) / sv) :
    deriv (fun y ↦ Nf / Dd * ((S - g * ell) * y + g * y ^ 2 / 2) / (S - g * (ell - y))) y + av * deriv (fun y ↦ S - g * (ell - y)) y / sv = Nf / Dd := by
  subst eav esv
  have hder1 : HasDerivAt (fun y ↦ Nf / Dd * ((S - g * ell) * y + g * y ^ 2 / 2) / (S - g * (ell - y))) _ y :=
    ((((hasDerivAt_id' _).const_mul (S - g * ell)).fun_add ((((hasDerivAt_id' _).fun_pow 2).const_mul g).div_const 2)).const_mul (Nf / Dd)).fun_div ((((hasDerivAt_id' _).const_sub ell).const_mul g).const_sub S) hne1
  have hder2 : HasDerivAt (fun y ↦ S - g * (ell - y)) _ y :=
    (((hasDerivAt_id' _).const_sub ell).const_mul g).const_sub S
  rw [hder1.deriv, hder2.deriv]
  field_simp
  ring

/-- For the nickel concentration, taken as the anion concentration minus those of copper and the inert cation, the concentration gradient and the migration term add up to 2g − Nf/Dd. This is the nickel flux divided by the nickel diffusivity. -/
theorem nickel_profile_satisfies_nernst_planck (y g S ell Nf Dd cm sv av mv bv : ℝ) (hy : 0 < y) (hg : 0 < g) (hS : 0 < S)
    (hell : 0 < ell) (hNf : 0 < Nf) (hDd : 0 < Dd) (hcm : 0 < cm) (hne : sv ≠ 0)
    (hne1 : S - g * (ell - y) ≠ 0) (esv : sv = S - g * (ell - y))
    (eav : av = Nf / Dd * ((S - g * ell) * y + g * y ^ 2 / 2) / sv) (emv : mv = cm * S / sv)
    (ebv : bv = sv - av - mv) :
    deriv (fun y ↦ S - g * (ell - y) - Nf / Dd * ((S - g * ell) * y + g * y ^ 2 / 2) / (S - g * (ell - y)) - cm * S / (S - g * (ell - y))) y + bv * deriv (fun y ↦ S - g * (ell - y)) y / sv = 2 * g - Nf / Dd := by
  subst ebv emv eav esv
  have hder1 : HasDerivAt (fun y ↦ S - g * (ell - y) - Nf / Dd * ((S - g * ell) * y + g * y ^ 2 / 2) / (S - g * (ell - y)) - cm * S / (S - g * (ell - y))) _ y :=
    (((((hasDerivAt_id' _).const_sub ell).const_mul g).const_sub S).fun_sub (((((hasDerivAt_id' _).const_mul (S - g * ell)).fun_add ((((hasDerivAt_id' _).fun_pow 2).const_mul g).div_const 2)).const_mul (Nf / Dd)).fun_div ((((hasDerivAt_id' _).const_sub ell).const_mul g).const_sub S) hne1)).fun_sub ((hasDerivAt_const _ (cm * S)).fun_div ((((hasDerivAt_id' _).const_sub ell).const_mul g).const_sub S) hne1)
  have hder2 : HasDerivAt (fun y ↦ S - g * (ell - y)) _ y :=
    (((hasDerivAt_id' _).const_sub ell).const_mul g).const_sub S
  rw [hder1.deriv, hder2.deriv]
  field_simp
  ring

end CopperAndNickelIonsMigratingTo
